import Mathlib

/-!
# Hydroxyl-E′ centres in a disordered oxide: Gaussian formation energies and site occupation

An amorphous oxide is in equilibrium with a hydrogen reservoir. Each strained Si–O bond (a site) is either intact or occupied, having taken up one hydrogen atom to form a hydroxyl-E′ centre. The sites are independent, and their formation energies E are assumed to follow a Gaussian g(E) of mean Eₘ and standard deviation s. A site is occupied with probability f(E) = 1/(1 + exp(E/kT)), which the dilute approximation replaces by the Boltzmann factor exp(−E/kT).

In the theorems, x is the formation energy E of a site and w is the thermal energy kT (Boltzmann constant times temperature). In the first theorem, u is the mean formation energy Eₘ and v is the standard deviation s. The quantities u, v and w are taken to be positive.
-/

open Real

namespace HydroxylECentresInADisordered

/-- Completing the square in the exponent of g(E)·exp(−E/kT) gives −(E − Eₘ)²/(2s²) − E/kT = −(E − E*)²/(2s²) − Eₘ/kT + s²/(2(kT)²), with the shifted centre E* = Eₘ − s²/kT. -/
theorem gaussian_boltzmann_exponent_complete_square (x u v w : ℝ) (hu : 0 < u) (hv : 0 < v) (hw : 0 < w) :
    (-(x - u) ^ 2) / (2 * v ^ 2) - x / w = (-(x - (u - v ^ 2 / w)) ^ 2) / (2 * v ^ 2) - u / w + v ^ 2 / (2 * w ^ 2) := by
  field_simp
  ring

/-- At fixed temperature, the derivative of the occupation probability f(E) = 1/(1 + exp(E/kT)) with respect to the formation energy E is −f(1 − f)/kT. -/
theorem occupation_probability_deriv_formation_energy (x w : ℝ) (hw : 0 < w) :
    deriv (fun x ↦ 1 / (1 + exp (x / w))) x = (-(1 / (1 + exp (x / w)))) * (1 - 1 / (1 + exp (x / w))) / w := by
  have hder : HasDerivAt (fun x ↦ 1 / (1 + exp (x / w))) _ x :=
    (hasDerivAt_const _ 1).fun_div (((hasDerivAt_id' _).div_const w).exp.const_add 1) (by positivity)
  rw [hder.deriv]
  field_simp
  ring

end HydroxylECentresInADisordered
